import Mathlib

/-!
# The average exchange parameter J of an f shell in terms of Slater integrals

Electrons in an f shell (l = 3, seven orbitals) share one radial function and repel through a spin-independent interaction that depends on their separation. U is the mean direct interaction over all ordered orbital pairs, and J is defined so that U − J is the mean energy of a pair with equal spins. The addition theorem of spherical harmonics gives J = (7/6)(w₂F² + w₄F⁴ + w₆F⁶). Here 7/6 = (2l + 1)/2l, and the Legendre weights wₖ = ½∫P₃(x)²Pₖ(x)dx, integrated from −1 to 1, are w₂ = 4/105, w₄ = 2/77 and w₆ = 100/3003. This formula and these weights are taken as given.

In the theorems, x2, x4 and x6 are the Slater integrals F², F⁴ and F⁶ (superscripts are labels), assumed positive. Jx stands for J, given by hypothesis as (286F² + 195F⁴ + 250F⁶)/6435.
-/

open Real

namespace TheAverageExchangeParameterJOf

/-- For an f shell, 7/6 times the weighted sum of Slater integrals 4F²/105 + 2F⁴/77 + 100F⁶/3003 equals J = (286F² + 195F⁴ + 250F⁶)/6435. -/
theorem f_shell_weighted_slater_sum_eq_exchange_parameter (x2 x4 x6 Jx : ℝ) (hx2 : 0 < x2) (hx4 : 0 < x4) (hx6 : 0 < x6)
    (eJx : Jx = (286 * x2 + 195 * x4 + 250 * x6) / 6435) :
    7 / 6 * (4 * x2 / 105 + 2 * x4 / 77 + 100 * x6 / 3003) = Jx := by
  subst eJx
  ring

/-- The f-shell exchange parameter J = (286F² + 195F⁴ + 250F⁶)/6435 can also be written as 2F²/45 + F⁴/33 + 50F⁶/1287. -/
theorem f_shell_exchange_parameter_in_reduced_fractions (x2 x4 x6 Jx : ℝ) (hx2 : 0 < x2) (hx4 : 0 < x4) (hx6 : 0 < x6)
    (eJx : Jx = (286 * x2 + 195 * x4 + 250 * x6) / 6435) :
    2 * x2 / 45 + x4 / 33 + 50 * x6 / 1287 = Jx := by
  subst eJx
  ring

end TheAverageExchangeParameterJOf
